import Mathlib

/-!
# The Newton functional for scaled plane waves: stationarity and stationary value

A particle scatters from wave vector k to k′ off a real, local, short-ranged potential V; G₀ is the outgoing free Green operator. The Newton functional is a variational expression for the transition amplitude. For the trial ket α|k⟩ and trial bra β⟨k′| it becomes

N(α, β) = T₁ + (α + β)T₂ − αβ(T₂ − T₃),

with the Born terms Tₙ = ⟨k′|V(G₀V)ⁿ⁻¹|k⟩. This form is the starting point of the theorems. In them, t1, t2 and t3 stand for T₁, T₂ and T₃, taken as positive real numbers with T₂ ≠ T₃. The variable bb is the scale factor β of the bra, taken as real, and the derivative is with respect to it. The scale factor α of the ket appears through its value t2 / (t2 - t3).
-/

open Real

namespace TheNewtonFunctionalForScaledPlane

/-- At α = T₂/(T₂ − T₃), the derivative ∂N/∂β vanishes for every real β. The statement is written as 1 + ∂N/∂β = 1. -/
theorem newton_functional_stationary_in_bra_scale (bb t1 t2 t3 : ℝ) (ht1 : 0 < t1) (ht2 : 0 < t2) (ht3 : 0 < t3) (hne : t2 - t3 ≠ 0) :
    1 + deriv (fun bb ↦ t1 + (t2 / (t2 - t3) + bb) * t2 - t2 / (t2 - t3) * bb * (t2 - t3)) bb = 1 := by
  have hder : HasDerivAt (fun bb ↦ t1 + (t2 / (t2 - t3) + bb) * t2 - t2 / (t2 - t3) * bb * (t2 - t3)) _ bb :=
    ((((hasDerivAt_id' _).const_add (t2 / (t2 - t3))).mul_const t2).const_add t1).fun_sub (((hasDerivAt_id' _).const_mul (t2 / (t2 - t3))).mul_const (t2 - t3))
  rw [hder.deriv]
  field_simp
  ring

/-- At α = β = T₂/(T₂ − T₃), the Newton functional for scaled plane waves equals T₁ + T₂²/(T₂ − T₃). -/
theorem newton_functional_value_at_stationary_scales (t1 t2 t3 : ℝ) (ht1 : 0 < t1) (ht2 : 0 < t2) (ht3 : 0 < t3) (hne : t2 - t3 ≠ 0) :
    t1 + (t2 / (t2 - t3) + t2 / (t2 - t3)) * t2 - t2 / (t2 - t3) * (t2 / (t2 - t3)) * (t2 - t3) = t1 + t2 ^ 2 / (t2 - t3) := by
  field_simp
  ring

end TheNewtonFunctionalForScaledPlane
